import Mathlib

/-!
# Hydrogen coverage during the early nitridation of silicon in ammonia

A model silicon surface, initially bare, receives an NH₃ flux F. A molecule reacts with probability S₀ if it finds two free sites, and delivers three H atoms. The sites, of density n, are occupied independently. Hydrogen desorbs at first order with rate constant k_d and does not return.

The fraction w of sites carrying H then obeys dw/dt = (k_d/a)[(1 − w)² − a·w], with a = k_d·n/(3S₀F). The symbol q is the steady hydrogen coverage, the root of (1 − q)² = a·q below 1, so a = (1 − q)²/q. The symbol y stands for exp(−t/τ), where t is the exposure time and τ = (1 − q)/((1 + q)k_d) is the relaxation time. Separating variables gives w = q(1 − y)/(1 − q²y). The rate equation and its solution are taken as given; the theorems prove two algebraic steps.
-/

open Real

namespace HydrogenCoverageDuringTheEarlyNitridation

/-- For positive coverage w and positive steady coverage q, the adsorption-minus-desorption term (1 − w)² − a·w, with a = (1 − q)²/q, factors as (w − q)(w − 1/q). -/
theorem hydrogen_balance_factorization (q w : ℝ) (hq : 0 < q) (hw : 0 < w) :
    (1 - w) ^ 2 - (1 - q) ^ 2 / q * w = (w - q) * (w - 1 / q) := by
  field_simp
  ring

/-- For positive q and y with 1 − q²y ≠ 0, the steady coverage q minus the transient coverage q(1 − y)/(1 − q²y) equals q(1 − q²)y/(1 − q²y). -/
theorem coverage_deficit_from_steady_state (q y : ℝ) (hq : 0 < q) (hy : 0 < y) (hne : 1 - q ^ 2 * y ≠ 0) :
    q - q * (1 - y) / (1 - q ^ 2 * y) = q * (1 - q ^ 2) * y / (1 - q ^ 2 * y) := by
  field_simp
  ring

end HydrogenCoverageDuringTheEarlyNitridation
